import Mathlib

/-!
# Survival probability of a molecular bright state: two algebraic steps

A molecule's bright state spreads over Ns sharp vibrational levels Eⱼ in a window of width W. Its normalised weights wⱼ are statistically alike and independent of the energies. Define the ensemble averages m₂ = ⟨wⱼ²⟩ and m₁₁ = ⟨wⱼwₖ⟩ (j≠k), their ratio kap = m₂/m₁₁, and the form factor Kf = ⟨|Σⱼexp(−iEⱼt/ħ)|²⟩/Ns at time t. The mean survival probability is ⟨P⟩ = Ns·m₂ + Ns·m₁₁(Kf−1), and normalisation gives Ns·m₂ + Ns(Ns−1)m₁₁ = 1.

For levels from the circular orthogonal ensemble, even Ns and t = 2πħ·ns/W (ns a positive integer), Ns(Kf−1) = ½Tr(M₀) − ½Tr(M₊M₋). Matrix indices, such as p, run in unit steps from −(Ns−1)/2 to (Ns−1)/2. M₀ has diagonal entries p/(p+ns) + p/(p−ns). M₊ and M₋ vanish except for M₊[p,p+ns] = (2p+ns)/(p+ns) and M₋[p+ns,p] = (2p+ns)/p. These relations are taken as given.
-/

open Real

namespace SurvivalProbabilityOfAMolecularBright

/-- The mean survival probability divided by the normalisation sum, with m₁₁ cancelled from both, equals (kap − 1 + Kf)/(Ns + kap − 1). This holds for positive Ns, kap and Kf and nonzero denominators. -/
theorem mean_survival_ratio_simplifies (Ns kap Kf : ℝ) (hNs : 0 < Ns) (hkap : 0 < kap) (hKf : 0 < Kf)
    (hne : Ns * kap + Ns * (Ns - 1) ≠ 0) (hne1 : Ns + kap - 1 ≠ 0) :
    (Ns * kap + Ns * (Kf - 1)) / (Ns * kap + Ns * (Ns - 1)) = (kap - 1 + Kf) / (Ns + kap - 1) := by
  grind

/-- For positive p and ns, the product M₊[p,p+ns]·M₋[p+ns,p] = (2p + ns)²/(p(p + ns)), a term of Tr(M₊M₋), equals 4 + ns/p − ns/(p + ns). -/
theorem form_factor_trace_term_partial_fractions (p ns : ℝ) (hp : 0 < p) (hns : 0 < ns) :
    (2 * p + ns) ^ 2 / (p * (p + ns)) = 4 + ns / p - ns / (p + ns) := by
  field_simp
  ring

end SurvivalProbabilityOfAMolecularBright
